import Mathlib

/-!
# Growth of a surface ripple during etching with a self-produced catalyst

A surface is etched at speed ks·c, where c is the concentration of a catalyst it releases with net flux As·c (As > 0). The catalyst diffuses quasi-steadily, with diffusivity Ds, across a stagnant film of thickness ds, whose flat outer edge is held at the bath concentration cb. Z is height above the mean surface, X position along it. For a flat surface, cs = cb/(1 − As·ds/Ds) is the surface concentration and vs = ks·cs the etch rate. A small ripple of wavenumber qs has the first-order growth rate sigs = vs·As·qs·coth(qs·ds)/(Ds·qs·coth(qs·ds) − As), taken as given. Further, ells = tanh(qs·ds)/qs is the catalyst's escape length, rs = As·ells/Ds the feedback factor, and gs = (As/Ds)/(1 − rs) the growth per unit depth removed. A concentration disturbance has vertical wavenumber ms/ds. Denominators are assumed nonzero.
-/

open Real

namespace GrowthOfASurfaceRippleDuring

/-- Over a flat surface, the linear catalyst profile cs − (As·cs/Ds)·Z equals the bath concentration cb at the outer edge Z = ds. -/
theorem flat_profile_meets_bath_concentration (ds Ds As cb : ℝ) (hds : 0 < ds) (hDs : 0 < Ds) (hAs : 0 < As) (hcb : 0 < cb)
    (hne : 1 - As * ds / Ds ≠ 0) :
    cb / (1 - As * ds / Ds) - As * (cb / (1 - As * ds / Ds)) / Ds * ds = cb := by
  grind

/-- For the linear profile c = cs − (As·cs/Ds)·Z, the diffusive flux −Ds·∂c/∂Z at the surface Z = 0 equals the net production As·c there. -/
theorem flat_profile_satisfies_surface_flux_condition (ds Ds As cb : ℝ) (hds : 0 < ds) (hDs : 0 < Ds) (hAs : 0 < As) (hcb : 0 < cb)
    (hne : 1 - As * ds / Ds ≠ 0) :
    (-Ds) * deriv (fun Z ↦ cb / (1 - As * ds / Ds) - As * (cb / (1 - As * ds / Ds)) / Ds * Z) 0 = As * (cb / (1 - As * ds / Ds) - As * (cb / (1 - As * ds / Ds)) / Ds * 0) := by
  have hder : HasDerivAt (fun Z ↦ cb / (1 - As * ds / Ds) - As * (cb / (1 - As * ds / Ds)) / Ds * Z) _ 0 :=
    ((hasDerivAt_id' _).const_mul (As * (cb / (1 - As * ds / Ds)) / Ds)).const_sub (cb / (1 - As * ds / Ds))
  rw [hder.deriv]
  field_simp
  ring

/-- For the disturbance f = sin(ms·(1 − Z/ds))·cos(qs·X), the quantity −ds·∂f/∂Z equals ms·cot(ms)·f at the surface Z = 0. -/
theorem disturbance_surface_slope_relation (X qs ds ms : ℝ) (hX : 0 < X) (hqs : 0 < qs) (hds : 0 < ds) (hms : 0 < ms)
    (hne : sin ms ≠ 0) :
    (-ds) * deriv (fun Z ↦ sin (ms * (1 - Z / ds)) * cos (qs * X)) 0 = ms * cos ms / sin ms * (sin (ms * (1 - 0 / ds)) * cos (qs * X)) := by
  have hder : HasDerivAt (fun Z ↦ sin (ms * (1 - Z / ds)) * cos (qs * X)) _ 0 :=
    ((((hasDerivAt_id' _).div_const ds).const_sub 1).const_mul ms).sin.mul_const (cos (qs * X))
  rw [hder.deriv]
  grind

/-- The ripple's growth rate sigs equals the etch rate vs times gs = (As/Ds)/(1 − rs). -/
theorem growth_rate_eq_etch_rate_mul_growth_per_depth (qs ds Ds As cb ks ells rs gs cs vs sigs : ℝ) (hqs : 0 < qs) (hds : 0 < ds)
    (hDs : 0 < Ds) (hAs : 0 < As) (hcb : 0 < cb) (hks : 0 < ks) (hne : 1 - rs ≠ 0)
    (hne1 : 1 - As * ds / Ds ≠ 0) (hne2 : Ds * qs / tanh (qs * ds) - As ≠ 0)
    (eells : ells = tanh (qs * ds) / qs) (ers : rs = As * ells / Ds)
    (egs : gs = As / Ds / (1 - rs)) (ecs : cs = cb / (1 - As * ds / Ds)) (evs : vs = ks * cs)
    (esigs : sigs = vs * As * qs / tanh (qs * ds) / (Ds * qs / tanh (qs * ds) - As)) :
    sigs = vs * gs := by
  subst esigs evs ecs egs ers eells
  rw [Real.tanh_eq_sinh_div_cosh]
  field_simp

/-- Doubling the diffusivity Ds gives the same ripple growth rate as halving the production constant As, with the change in etch rate included in both cases. -/
theorem doubling_diffusivity_eq_halving_production (qs ds Ds As cb ks : ℝ) (hqs : 0 < qs) (hds : 0 < ds) (hDs : 0 < Ds) (hAs : 0 < As)
    (hcb : 0 < cb) (hks : 0 < ks) (hne : 2 * Ds * qs / tanh (qs * ds) - As ≠ 0)
    (hne1 : 1 - As * ds / (2 * Ds) ≠ 0) (hne2 : Ds * qs / tanh (qs * ds) - As / 2 ≠ 0)
    (hne3 : 1 - As / 2 * ds / Ds ≠ 0) :
    ks * (cb / (1 - As * ds / (2 * Ds))) * As * qs / tanh (qs * ds) / (2 * Ds * qs / tanh (qs * ds) - As) = ks * (cb / (1 - As / 2 * ds / Ds)) * (As / 2) * qs / tanh (qs * ds) / (Ds * qs / tanh (qs * ds) - As / 2) := by
  field_simp

/-- The derivative of the flat-surface etch rate with respect to the film thickness ds is vs·As/(Ds − As·ds). -/
theorem etch_rate_deriv_film_thickness (ds Ds As cb ks cs vs : ℝ) (hds : 0 < ds) (hDs : 0 < Ds) (hAs : 0 < As) (hcb : 0 < cb)
    (hks : 0 < ks) (hne : 1 - As * ds / Ds ≠ 0) (hne1 : Ds - As * ds ≠ 0)
    (ecs : cs = cb / (1 - As * ds / Ds)) (evs : vs = ks * cs) :
    deriv (fun ds ↦ ks * (cb / (1 - As * ds / Ds))) ds = vs * As / (Ds - As * ds) := by
  subst evs ecs
  have hder : HasDerivAt (fun ds ↦ ks * (cb / (1 - As * ds / Ds))) _ ds :=
    ((hasDerivAt_const _ cb).fun_div ((((hasDerivAt_id' _).const_mul As).div_const Ds).const_sub 1) hne).const_mul ks
  rw [hder.deriv]
  field_simp
  ring

/-- The growth per unit depth gs differs from its value without feedback, As/Ds, by (As/Ds)·rs/(1 − rs). -/
theorem growth_per_depth_feedback_contribution (qs ds Ds As ells rs gs : ℝ) (hqs : 0 < qs) (hds : 0 < ds) (hDs : 0 < Ds) (hAs : 0 < As)
    (hne : 1 - rs ≠ 0) (eells : ells = tanh (qs * ds) / qs) (ers : rs = As * ells / Ds)
    (egs : gs = As / Ds / (1 - rs)) :
    gs - As / Ds = As / Ds * rs / (1 - rs) := by
  subst egs ers eells
  grind

end GrowthOfASurfaceRippleDuring
